import Mathlib

/-!
# Two identities for the denominator of the Teubner–Strey scattering intensity

A hard carbon is modelled as a random, isotropic mixture of empty micropores and uniform matrix that scatters singly and elastically. q is the magnitude of the scattering vector.

Postulating the correlation function exp(−r/ξ)·sin(kk·r)/(kk·r) at distance r, with kk = 2π/d (d the repeat distance) and ka = 1/ξ (ξ the correlation length), gives an intensity inversely proportional to (kk² + ka²)² + 2(ka² − kk²)q² + q⁴.

Alternatively, a field ψ describing the local carbon excess has a Gaussian weight with Landau functional ½∫[c₀ψ² + c₁(∇ψ)² + c₂(∇²ψ)²]d³r, where c₀, c₂ > 0 and |c₁| < 2√(c₀c₂). Taking the intensity proportional to the spectrum of ψ gives I(q) = C/(q⁴ + 2·pp·q² + ss²), with pp = c₁/(2c₂) and ss = √(c₀/c₂). The constant C is fixed by a sum rule for the integral of q²I(q) over q > 0.
-/

open Real

namespace TwoIdentitiesForTheDenominatorOf

/-- For positive q, kk and ka, the denominator of the Teubner–Strey intensity, (kk² + ka²)² + 2(ka² − kk²)q² + q⁴, equals the completed square (q² − kk² + ka²)² plus 4·kk²·ka². -/
theorem intensity_denominator_completed_square (q kk ka : ℝ) (hq : 0 < q) (hkk : 0 < kk) (hka : 0 < ka) :
    (q ^ 2 - kk ^ 2 + ka ^ 2) ^ 2 + 4 * kk ^ 2 * ka ^ 2 = (kk ^ 2 + ka ^ 2) ^ 2 + 2 * (ka ^ 2 - kk ^ 2) * q ^ 2 + q ^ 4 := by
  ring

/-- For positive q, pp and ss, the intensity denominator q⁴ + 2·pp·q² + ss² divided by q² equals (q − ss/q)² + 2(pp + ss). -/
theorem intensity_denominator_div_q_squared (q pp ss : ℝ) (hq : 0 < q) (hpp : 0 < pp) (hss : 0 < ss) :
    (q - ss / q) ^ 2 + 2 * (pp + ss) = (q ^ 4 + 2 * pp * q ^ 2 + ss ^ 2) / q ^ 2 := by
  field_simp
  ring

end TwoIdentitiesForTheDenominatorOf
